import Mathlib

/-!
# Electric dipole emission: rate prefactors and the hydrogenic 2p → 1s ratios

An atom in free space, with the field initially in vacuum, emits a photon by electric dipole coupling. The atom is assumed small compared with the wavelength, and the coupling weak enough for Fermi's golden rule. Field modes are plane waves in a periodic box of volume Vol. The symbol w is the mode's angular frequency, equal at resonance to the transition's angular frequency ω. Further, hb is the reduced Planck constant ħ, ep the vacuum permittivity ε₀, cl the speed of light c, ch the elementary charge e, ms the electron mass mₑ, and al the fine-structure constant α = e²/(4πε₀ħc).

For the 2p → 1s transition of a nonrelativistic, spinless electron bound to an infinitely heavy point nucleus of charge Ze, the following are taken as given: the angular frequency ω = 3Z²α²mₑc²/(8ħ), the length scale a = ħ/(Zαmₑc) (Bohr radius divided by Z), and the decay rate A = (2/3)⁸α⁵Z⁴mₑc²/ħ.
-/

open Real

namespace ElectricDipoleEmissionRatePrefactorsAnd

/-- With the mean-square vacuum field ħω/(2ε₀·Vol), the electric energy of one mode in the box is ħω/4, half of its zero-point energy. -/
theorem mode_electric_energy_eq_half_zero_point_energy (w Vol hb ep : ℝ) (hw : 0 < w) (hVol : 0 < Vol) (hhb : 0 < hb) (hep : 0 < ep) :
    ep * Vol * (hb * w / (2 * ep * Vol)) / 2 = hb * w / 4 := by
  field_simp
  ring

/-- The golden-rule factor 2π/ħ² times the mean-square vacuum field ħω/(2ε₀·Vol) equals πω/(ε₀ħ·Vol), the prefactor of the emission rate into one mode. -/
theorem single_mode_rate_prefactor (w Vol hb ep : ℝ) (hw : 0 < w) (hVol : 0 < Vol) (hhb : 0 < hb) (hep : 0 < ep) :
    2 * π / hb ^ 2 * hb * w / (2 * ep * Vol) = π * w / (ep * hb * Vol) := by
  field_simp

/-- The single-mode prefactor πω/(ε₀ħ·Vol) times the mode density Vol·ω²/(2πc)³ equals ω³/(8π²ε₀ħc³), the prefactor of the rate per solid angle. The box volume cancels. -/
theorem single_mode_prefactor_times_mode_density (w Vol hb ep cl : ℝ) (hw : 0 < w) (hVol : 0 < Vol) (hhb : 0 < hb) (hep : 0 < ep)
    (hcl : 0 < cl) :
    π * w / (ep * hb * Vol) * Vol * w ^ 2 / (2 * π * cl) ^ 3 = w ^ 3 / (8 * π ^ 2 * ep * hb * cl ^ 3) := by
  field_simp
  ring

/-- The coefficient ω³e²/(3πε₀ħc³) of the squared position matrix element in the dipole emission rate equals 4αω³/(3c²), with α = e²/(4πε₀ħc). -/
theorem dipole_rate_prefactor_via_fine_structure_constant (w hb ep cl ch : ℝ) (hw : 0 < w) (hhb : 0 < hb) (hep : 0 < ep) (hcl : 0 < cl)
    (hch : 0 < ch) :
    w ^ 3 * ch ^ 2 / (3 * π * ep * hb * cl ^ 3) = 4 * (ch ^ 2 / (4 * π * ep * hb * cl)) * w ^ 3 / (3 * cl ^ 2) := by
  ring

/-- For the hydrogenic 2p → 1s transition, the ratio ωa/c of the length scale a to the reduced wavelength c/ω equals 3Zα/8. -/
theorem hydrogenic_2p_size_to_reduced_wavelength_ratio (Z hb cl ms al : ℝ) (hZ : 0 < Z) (hhb : 0 < hb) (hcl : 0 < cl) (hms : 0 < ms)
    (hal : 0 < al) :
    3 * Z ^ 2 * al ^ 2 * ms * cl ^ 2 / (8 * hb) * (hb / (Z * al * ms * cl)) / cl = 3 * Z * al / 8 := by
  field_simp

/-- The hydrogenic 2p → 1s decay rate A = (2/3)⁸α⁵Z⁴mₑc²/ħ divided by the transition's angular frequency ω equals (2¹¹/3⁹)Z²α³. -/
theorem hydrogenic_2p_rate_to_frequency_ratio (Z hb cl ms al : ℝ) (hZ : 0 < Z) (hhb : 0 < hb) (hcl : 0 < cl) (hms : 0 < ms)
    (hal : 0 < al) :
    (2 / 3) ^ 8 * al ^ 5 * Z ^ 4 * ms * cl ^ 2 / hb / (3 * Z ^ 2 * al ^ 2 * ms * cl ^ 2 / (8 * hb)) = 2 ^ 11 / 3 ^ 9 * Z ^ 2 * al ^ 3 := by
  field_simp
  ring

end ElectricDipoleEmissionRatePrefactorsAnd
